import Mathlib

/-!
# Shape modes of a circular void under electromigration and surface diffusion

An insulating circular void of radius R drifts through a current-carrying metal film by surface diffusion, driven by the electron wind (coefficient W) and capillarity (coefficient B). In the co-moving frame its slightly perturbed outline is r = R(1 + Σ εₙ cos nθ), with θ = 0 along the field. The premise is the linearized mode equation

dεₙ/dτ = χwₙ(εₙ₋₁ − εₙ₊₁) − dₙεₙ,

where τ = Bt/R⁴ is reduced time, χ = WR²/B is the wind strength, wₙ = n(n − 2), and dₙ = n²(n² − 1) is the capillary decay rate. The slow eigenmode, which has ε₂ ≠ 0, decays at rate d₂ = 12.

In the theorems, ch is χ; ya, yb, yc, yd are ε₂, ε₃, ε₄, ε₅; n is the mode number, treated as real; wn and dn are wₙ and dₙ.
-/

open Real

namespace ShapeModesOfACircularVoid

/-- For the modes n = 3, 4, 5 with ε₆ set to zero, the sum of εₙ/wₙ times the right side of the mode equation equals χε₂ε₃ − Σ dₙεₙ²/wₙ. All wind terms cancel except χε₂ε₃. -/
theorem wind_terms_cancel_except_first_in_truncated_weighted_sum (ch ya yb yc yd : ℝ) (hch : 0 < ch) :
    yb * (3 * ch * (ya - yc) - 72 * yb) / 3 + yc * (8 * ch * (yb - yd) - 240 * yc) / 8 + yd * (15 * ch * yc - 600 * yd) / 15 = ch * ya * yb - (72 * yb ^ 2 / 3 + 240 * yc ^ 2 / 8 + 600 * yd ^ 2 / 15) := by
  ring

/-- For n > 0, dₙ − 12 equals wₙ times gₙ = (n + 1)² + 2 + 6/n, the coefficient in the recurrence for the slow mode's amplitudes. -/
theorem slow_mode_recurrence_coefficient_identity (n dn wn : ℝ) (hn : 0 < n) (edn : dn = n ^ 2 * (n ^ 2 - 1)) (ewn : wn = n * (n - 2)) :
    wn * ((n + 1) ^ 2 + 2 + 6 / n) = dn - 12 := by
  subst ewn edn
  field_simp
  ring

/-- For n > 0 and nonzero denominators, wₙwₙ₊₁/(dₙ₊₁ − dₙ) − wₙwₙ₋₁/(dₙ − dₙ₋₁), the expression that second-order perturbation theory gives for the χ² coefficient of the decay rate of mode n, equals (n² − 4)/(4n² − 1). -/
theorem weak_wind_second_order_coefficient_closed_form (n dn wn : ℝ) (hn : 0 < n) (hne : (n + 1) ^ 2 * ((n + 1) ^ 2 - 1) - dn ≠ 0)
    (hne1 : dn - (n - 1) ^ 2 * ((n - 1) ^ 2 - 1) ≠ 0) (hne2 : 4 * n ^ 2 - 1 ≠ 0)
    (edn : dn = n ^ 2 * (n ^ 2 - 1)) (ewn : wn = n * (n - 2)) :
    wn * ((n + 1) * (n + 1 - 2)) / ((n + 1) ^ 2 * ((n + 1) ^ 2 - 1) - dn) - wn * ((n - 1) * (n - 1 - 2)) / (dn - (n - 1) ^ 2 * ((n - 1) ^ 2 - 1)) = (n ^ 2 - 4) / (4 * n ^ 2 - 1) := by
  subst ewn edn
  grind

end ShapeModesOfACircularVoid
